import Mathlib

/-!
# Adatom exchange between the top of a germanium line and its side facets

A germanium line has a flat top of half-width aa between two side facets, semi-infinite or of slant length bb. Adatoms arrive at flux Fs (volume per area and time) and diffuse with diffusivity Ds on all planes, without desorbing. Incorporation lengths are la (top) and lb (facets); the local growth rate is density times Ds/la² or Ds/lb², respectively. The shape is fixed and mirror symmetric, the density stationary. Density and current are continuous at the edges, and no current crosses a finite facet's foot.

xs is the distance from the top's centre, ss the distance down a facet from the edge. For semi-infinite facets, n1s and n2s are the adatom densities (volume per area) on top and facet. Js (semi-infinite facets) and Jb (finite facets) are currents per unit edge length from facet onto top. Density profiles and current formulas are taken as given.
-/

open Real

namespace AdatomExchangeBetweenTheTopOf

/-- For semi-infinite facets, Ds times the derivative of the top's density profile with respect to xs, taken at the edge xs = aa, equals the current Js. -/
theorem top_profile_carries_edge_current (aa la lb Ds Fs Js : ℝ) (haa : 0 < aa) (hla : 0 < la) (hlb : 0 < lb) (hDs : 0 < Ds)
    (hFs : 0 < Fs) (eJs : Js = Fs * (lb ^ 2 - la ^ 2) / (la / tanh (aa / la) + lb)) :
    Ds * deriv (fun xs ↦ Fs * la ^ 2 / Ds + Fs * (lb ^ 2 - la ^ 2) / (la / tanh (aa / la) + lb) * la / Ds * cosh (xs / la) / sinh (aa / la)) aa = Js := by
  subst eJs
  have hder : HasDerivAt (fun xs ↦ Fs * la ^ 2 / Ds + Fs * (lb ^ 2 - la ^ 2) / (la / tanh (aa / la) + lb) * la / Ds * cosh (xs / la) / sinh (aa / la)) _ aa :=
    ((((hasDerivAt_id' _).div_const la).cosh.const_mul (Fs * (lb ^ 2 - la ^ 2) / (la / tanh (aa / la) + lb) * la / Ds)).div_const (sinh (aa / la))).const_add (Fs * la ^ 2 / Ds)
  rw [hder.deriv]
  field_simp

/-- For semi-infinite facets, the local growth rate n1s·Ds/la² on the top equals the supply Fs plus the term (Js/la)·cosh(xs/la)/sinh(aa/la). -/
theorem local_growth_rate_on_top (xs aa la lb Ds Fs Js n1s : ℝ) (hxs : 0 < xs) (haa : 0 < aa) (hla : 0 < la)
    (hlb : 0 < lb) (hDs : 0 < Ds) (hFs : 0 < Fs)
    (eJs : Js = Fs * (lb ^ 2 - la ^ 2) / (la / tanh (aa / la) + lb))
    (en1s : n1s = Fs * la ^ 2 / Ds + Js * la / Ds * cosh (xs / la) / sinh (aa / la)) :
    n1s * Ds / la ^ 2 = Fs + Js / la * cosh (xs / la) / sinh (aa / la) := by
  subst en1s eJs
  field_simp

/-- On a semi-infinite facet, the supply Fs minus the local growth rate n2s·Ds/lb² equals (Js/lb)·exp(−ss/lb). -/
theorem facet_growth_shortfall_decays_exponentially (ss aa la lb Ds Fs Js n2s : ℝ) (hss : 0 < ss) (haa : 0 < aa) (hla : 0 < la)
    (hlb : 0 < lb) (hDs : 0 < Ds) (hFs : 0 < Fs)
    (eJs : Js = Fs * (lb ^ 2 - la ^ 2) / (la / tanh (aa / la) + lb))
    (en2s : n2s = Fs * lb ^ 2 / Ds - Js * lb / Ds * exp ((-ss) / lb)) :
    Fs - n2s * Ds / lb ^ 2 = Js / lb * exp ((-ss) / lb) := by
  subst en2s eJs
  field_simp
  ring

/-- For a facet of slant length bb, Ds times the derivative of its density profile with respect to ss, taken at the edge ss = 0, equals the current Jb. -/
theorem finite_facet_profile_carries_edge_current (aa bb la lb Ds Fs Jb : ℝ) (haa : 0 < aa) (hbb : 0 < bb) (hla : 0 < la) (hlb : 0 < lb)
    (hDs : 0 < Ds) (hFs : 0 < Fs)
    (eJb : Jb = Fs * (lb ^ 2 - la ^ 2) / (la / tanh (aa / la) + lb / tanh (bb / lb))) :
    Ds * deriv (fun ss ↦ Fs * lb ^ 2 / Ds - Fs * (lb ^ 2 - la ^ 2) / (la / tanh (aa / la) + lb / tanh (bb / lb)) * lb / Ds * cosh ((bb - ss) / lb) / sinh (bb / lb)) 0 = Jb := by
  subst eJb
  have hder : HasDerivAt (fun ss ↦ Fs * lb ^ 2 / Ds - Fs * (lb ^ 2 - la ^ 2) / (la / tanh (aa / la) + lb / tanh (bb / lb)) * lb / Ds * cosh ((bb - ss) / lb) / sinh (bb / lb)) _ 0 :=
    (((((hasDerivAt_id' _).const_sub bb).div_const lb).cosh.const_mul (Fs * (lb ^ 2 - la ^ 2) / (la / tanh (aa / la) + lb / tanh (bb / lb)) * lb / Ds)).div_const (sinh (bb / lb))).const_sub (Fs * lb ^ 2 / Ds)
  rw [hder.deriv]
  field_simp
  ring

/-- For a facet of slant length bb, the derivative of its density profile with respect to ss vanishes at the foot ss = bb, so no diffusion current crosses there. -/
theorem finite_facet_density_gradient_vanishes_at_foot (aa bb la lb Ds Fs : ℝ) (haa : 0 < aa) (hbb : 0 < bb) (hla : 0 < la) (hlb : 0 < lb)
    (hDs : 0 < Ds) (hFs : 0 < Fs) :
    1 + deriv (fun ss ↦ Fs * lb ^ 2 / Ds - Fs * (lb ^ 2 - la ^ 2) / (la / tanh (aa / la) + lb / tanh (bb / lb)) * lb / Ds * cosh ((bb - ss) / lb) / sinh (bb / lb)) bb = 1 := by
  have hder : HasDerivAt (fun ss ↦ Fs * lb ^ 2 / Ds - Fs * (lb ^ 2 - la ^ 2) / (la / tanh (aa / la) + lb / tanh (bb / lb)) * lb / Ds * cosh ((bb - ss) / lb) / sinh (bb / lb)) _ bb :=
    (((((hasDerivAt_id' _).const_sub bb).div_const lb).cosh.const_mul (Fs * (lb ^ 2 - la ^ 2) / (la / tanh (aa / la) + lb / tanh (bb / lb)) * lb / Ds)).div_const (sinh (bb / lb))).const_sub (Fs * lb ^ 2 / Ds)
  rw [hder.deriv]
  norm_num

end AdatomExchangeBetweenTheTopOf
